import Mathlib

/-!
# Diffusion and wall loss of SiH₃ between parallel plates

In a silane discharge, SiH₃ forms uniformly between two wide parallel plates, diffuses, is scavenged in the gas by a first-order process and is removed at the plates. The state is steady, and the density varies only along x, the position measured from the midplane along the plate normal. The plates lie at x = ±hb, so hb is half the gap. The diffusion coefficient is dd, the mean scavenging time tt, the generation rate per volume gg, and the wall velocity kk, which is the net flux to a plate divided by the density there. The diffusion length is Ls = √(dd·tt).

For the kinetics at a plate, nw is the SiH₃ density there, vv the mean thermal speed, ss the probability that a striking radical is removed, and Jw the net flux to the plate. The velocity distribution near the plate is taken as nearly isotropic.
-/

open Real

namespace DiffusionAndWallLossOfSih

/-- For the density gg·tt·(1 − A·cosh(x/L)), with L = √(dd·tt) and A = 1/(cosh(hb/L) + dd/(L·kk)·sinh(hb/L)), the diffusive flux toward the plate at x = hb equals kk times the density there. -/
theorem density_profile_satisfies_wall_condition (hb dd tt kk gg : ℝ) (hhb : 0 < hb) (hdd : 0 < dd) (htt : 0 < tt) (hkk : 0 < kk)
    (hgg : 0 < gg) :
    (-dd) * deriv (fun x ↦ gg * tt * (1 - 1 / (cosh (hb / √(dd * tt)) + dd / (√(dd * tt) * kk) * sinh (hb / √(dd * tt))) * cosh (x / √(dd * tt)))) hb = kk * (gg * tt * (1 - 1 / (cosh (hb / √(dd * tt)) + dd / (√(dd * tt) * kk) * sinh (hb / √(dd * tt))) * cosh (hb / √(dd * tt)))) := by
  have hder : HasDerivAt (fun x ↦ gg * tt * (1 - 1 / (cosh (hb / √(dd * tt)) + dd / (√(dd * tt) * kk) * sinh (hb / √(dd * tt))) * cosh (x / √(dd * tt)))) _ hb :=
    ((((hasDerivAt_id' _).div_const (√(dd * tt))).cosh.const_mul (1 / (cosh (hb / √(dd * tt)) + dd / (√(dd * tt) * kk) * sinh (hb / √(dd * tt))))).const_sub 1).const_mul (gg * tt)
  rw [hder.deriv]
  field_simp
  ring

/-- With tanh(hb/Ls) replaced by hb/Ls, the plate flux gg·Ls·tanh(hb/Ls)/(1 + dd/(Ls·kk)·tanh(hb/Ls)) becomes gg·hb/(1 + hb/(kk·tt)). -/
theorem plate_flux_with_tanh_replaced_by_argument (hb dd tt kk gg Ls : ℝ) (hhb : 0 < hb) (hdd : 0 < dd) (htt : 0 < tt) (hkk : 0 < kk)
    (hgg : 0 < gg) (eLs : Ls = √(dd * tt)) :
    gg * Ls * (hb / Ls) / (1 + dd / (Ls * kk) * (hb / Ls)) = gg * hb / (1 + hb / (kk * tt)) := by
  subst eLs
  field_simp
  rw [Real.sq_sqrt (by positivity)]
  ring

/-- The net flux Jw = ss·vv·nw/(4·(1 − ss/2)) equals the fraction ss of the incident flux nw·vv/4 + Jw/2. -/
theorem net_wall_flux_is_removed_share_of_incident_flux (nw vv ss Jw : ℝ) (hnw : 0 < nw) (hvv : 0 < vv) (hss : 0 < ss)
    (hne : 4 * (1 - ss / 2) ≠ 0) (eJw : Jw = ss * vv * nw / (4 * (1 - ss / 2))) :
    Jw = ss * (nw * vv / 4 + Jw / 2) := by
  subst eJw
  grind

end DiffusionAndWallLossOfSih
